import Mathlib

/-!
# Algebraic steps in the Wannier threshold law for two electrons

Two electrons leave a fixed core of charge Z, moving classically under Coulomb forces (atomic units). On the ridge orbit they lie on opposite sides of the core, each at distance z, with inward acceleration gEl/z², where gEl = Z − 1/4.

A small change of shape η obeys 2x²(1+x)η″ + x(3+4x)η′ − (1+k)η = 0, where x is the hyperradius scaled by the energy, primes are x-derivatives, and k is the mode's eigenvalue. In a series solution η = Σ cⱼ x^(m+j), j is the index and the leading exponent m satisfies 2m² + m = 1 + k.

The stretching mode has eigenvalue kEl = 8Z/(4Z − 1). Near threshold the ionisation cross section varies as the excess energy to the power n = (√((100Z − 9)/(4Z − 1)) − 1)/4. The bending modes have exponents (−1 ± √(9 − 4·kEl))/4.
-/

open Real

namespace AlgebraicStepsInTheWannierThreshold

/-- For m > 0 and j > 0, the factor 2(m+j)² + (m+j) − (2m² + m) of cⱼ in the series recurrence, multiplied by (m+j−1)(m+j)/(j(j+2m+1/2)), equals the factor 2(m+j−1)(m+j−2) + 4(m+j−1) of cⱼ₋₁. The multiplier is the value of −cⱼ/cⱼ₋₁ in the series solution. -/
theorem series_coefficient_ratio_satisfies_recurrence (m j : ℝ) (hm : 0 < m) (hj : 0 < j) :
    (2 * (m + j) ^ 2 + (m + j) - (2 * m ^ 2 + m)) * (m + j - 1) * (m + j) / (j * (j + 2 * m + 1 / 2)) = 2 * (m + j - 1) * (m + j - 2) + 4 * (m + j - 1) := by
  field_simp
  ring

/-- For z > 0 and Z > 0, half the derivative with respect to z of the potential energy on the ridge, −2Z/z + 1/(2z), equals gEl/z² with gEl = Z − 1/4. -/
theorem half_derivative_of_ridge_potential (z Z gEl : ℝ) (hz : 0 < z) (hZ : 0 < Z) (egEl : gEl = Z - 1 / 4) :
    deriv (fun z ↦ (-2) * Z / z + 1 / (2 * z)) z / 2 = gEl / z ^ 2 := by
  subst egEl
  have hder : HasDerivAt (fun z ↦ (-2) * Z / z + 1 / (2 * z)) _ z :=
    ((hasDerivAt_const _ ((-2) * Z)).fun_div (hasDerivAt_id' _) (by positivity)).fun_add ((hasDerivAt_const _ 1).fun_div ((hasDerivAt_id' _).const_mul 2) (by positivity))
  rw [hder.deriv]
  ring

/-- For Z > 0 with 4Z − 1 ≠ 0, the radicand (100Z − 9)/(4Z − 1) in the Wannier exponent equals 25 + 16/(4Z − 1). -/
theorem wannier_exponent_radicand_eq (Z : ℝ) (hZ : 0 < Z) (hne : 4 * Z - 1 ≠ 0) :
    (100 * Z - 9) / (4 * Z - 1) = 25 + 16 / (4 * Z - 1) := by
  grind

/-- For Z > 0 with 4Z − 1 ≠ 0 and kEl = 8Z/(4Z − 1), the radicand 9 − 4·kEl in the bending exponents equals (4Z − 9)/(4Z − 1). -/
theorem bending_exponent_radicand_eq (Z kEl : ℝ) (hZ : 0 < Z) (hne : 4 * Z - 1 ≠ 0) (ekEl : kEl = 8 * Z / (4 * Z - 1)) :
    9 - 4 * kEl = (4 * Z - 9) / (4 * Z - 1) := by
  subst ekEl
  field_simp
  ring

end AlgebraicStepsInTheWannierThreshold
